import Mathlib

/-!
# Injection efficiency of a thyristor anode

In a thyristor's on-state, a plasma with equal electron and hole concentrations pl floods the base. The state is steady and one-dimensional, and the Einstein relation holds. xx is the distance from the anode junction into the base, and g is the derivative of pl with respect to xx. Jns and Jps are the electron and hole current densities, mun and mup the mobilities in the base, Vt the thermal voltage, Ef the electric field and qs the elementary charge.

The plasma gradient vanishes at xx = dd, and Ls is the ambipolar diffusion length. With plasma concentration p₀ at the junction, recombination up to dd takes the electron current density qs·v·p₀, and the leak into the emitter takes qs·h·p₀². Both y and yj stand for h·p₀/v, cs is mun/(mun + mup), and j is the total current density divided by qs·v²/(cs·h).
-/

open Real

namespace InjectionEfficiencyOfAThyristorAnode

/-- The electron current density is the mobility share mun/(mun + mup) of the total current density plus an ambipolar diffusion term proportional to the plasma gradient. The electric field no longer appears explicitly. -/
theorem electron_current_eq_mobility_share_add_ambipolar_diffusion (mun mup Vt pl Ef qs g Jns Jps : ℝ) (hmun : 0 < mun) (hmup : 0 < mup) (hVt : 0 < Vt)
    (hpl : 0 < pl) (hEf : 0 < Ef) (hqs : 0 < qs) (eJns : Jns = qs * mun * (pl * Ef + Vt * g))
    (eJps : Jps = qs * mup * (pl * Ef - Vt * g)) :
    Jns = mun / (mun + mup) * (Jns + Jps) + qs * (2 * mun * mup * Vt / (mun + mup)) * g := by
  subst eJps eJns
  field_simp
  ring

/-- The scaled plasma concentration yj = (√(1 + 4j) − 1)/2 satisfies the current balance yj + yj² = j. -/
theorem scaled_plasma_concentration_solves_current_balance (j yj : ℝ) (hj : 0 < j) (eyj : yj = (√(1 + 4 * j) - 1) / 2) :
    yj + yj ^ 2 = j := by
  subst eyj
  grind

/-- The injection efficiency 1 − cs·y/(1 + y), the hole share of the current at the junction, has the derivative −cs/(1 + y)² with respect to the scaled plasma concentration y. -/
theorem deriv_injection_efficiency_wrt_scaled_concentration (y cs : ℝ) (hy : 0 < y) (hcs : 0 < cs) :
    deriv (fun y ↦ 1 - cs * y / (1 + y)) y = (-cs) / (1 + y) ^ 2 := by
  have hder : HasDerivAt (fun y ↦ 1 - cs * y / (1 + y)) _ y :=
    (((hasDerivAt_id' _).const_mul cs).fun_div ((hasDerivAt_id' _).const_add 1) (by positivity)).const_sub 1
  rw [hder.deriv]
  ring

/-- The plasma profile cosh((dd − xx)/Ls)/cosh(dd/Ls), relative to its value at the junction, has zero gradient at xx = dd. -/
theorem cosh_plasma_profile_has_zero_gradient_at_dd (dd Ls : ℝ) (hdd : 0 < dd) (hLs : 0 < Ls) :
    deriv (fun xx ↦ cosh ((dd - xx) / Ls) / cosh (dd / Ls)) dd = 0 := by
  have hder : HasDerivAt (fun xx ↦ cosh ((dd - xx) / Ls) / cosh (dd / Ls)) _ dd :=
    (((hasDerivAt_id' _).const_sub dd).div_const Ls).cosh.div_const (cosh (dd / Ls))
  rw [hder.deriv]
  norm_num

/-- At the junction, the negative gradient of the same relative plasma profile is tanh(dd/Ls)/Ls. -/
theorem neg_gradient_of_cosh_plasma_profile_at_junction (dd Ls : ℝ) (hdd : 0 < dd) (hLs : 0 < Ls) :
    -deriv (fun xx ↦ cosh ((dd - xx) / Ls) / cosh (dd / Ls)) 0 = tanh (dd / Ls) / Ls := by
  have hder : HasDerivAt (fun xx ↦ cosh ((dd - xx) / Ls) / cosh (dd / Ls)) _ 0 :=
    (((hasDerivAt_id' _).const_sub dd).div_const Ls).cosh.div_const (cosh (dd / Ls))
  rw [hder.deriv]
  simp only [Real.sinh_eq, Real.cosh_eq, Real.tanh_eq_sinh_div_cosh]
  field_simp
  ring

end InjectionEfficiencyOfAThyristorAnode
